import Mathlib

/-!
# Surface termination and Te uptake per cycle in pulsed growth of ZnTe(001)

A model ZnTe(001) surface grows under alternating, non-overlapping Zn and Te pulses that do not saturate it. Each surface site is either Te-terminated or Zn-terminated. An arriving atom converts a site of the opposite termination with a constant probability and is otherwise reflected. Incorporated atoms do not desorb.

A cycle is a Zn pulse followed by a Te pulse. The Zn pulse converts a fraction p of the Te-terminated sites, and the Te pulse converts a fraction q of the Zn-terminated sites. The symbol x is the Te-terminated fraction of all sites at the start of a cycle. Its steady-state value is θ* = q/(p + q − pq). The uptake in a pulse is the fraction of all sites that it converts. The theorems are algebraic steps of this site balance.
-/

open Real

namespace SurfaceTerminationAndTeUptakePer

/-- The Te-terminated fraction (1 − p)x left by the Zn pulse, plus the fraction q[1 − (1 − p)x] converted by the Te pulse, equals q + (1 − p)(1 − q)x. -/
theorem te_terminated_fraction_after_one_cycle (p q x : ℝ) (hp : 0 < p) (hq : 0 < q) (hx : 0 < x) :
    (1 - p) * x + q * (1 - (1 - p) * x) = q + (1 - p) * (1 - q) * x := by
  ring

/-- For a cycle starting at θ* = q/(p + q − pq), with nonzero denominator, the Te uptake q[1 − (1 − p)θ*] equals pq/(p + q − pq), which is the Zn uptake pθ*. -/
theorem steady_state_te_uptake_eq_zn_uptake (p q : ℝ) (hp : 0 < p) (hq : 0 < q) (hne : p + q - p * q ≠ 0) :
    q * (1 - (1 - p) * q / (p + q - p * q)) = p * q / (p + q - p * q) := by
  grind

end SurfaceTerminationAndTeUptakePer
